import Mathlib

/-!
# Absolute electrode potential from the work function and from an ion cycle

A metal electrode is in contact with a solution. Its absolute potential is the work per charge that takes an electron from the metal's Fermi level to rest in vacuum just outside the solution. A free electron at rest at zero potential has zero Gibbs energy. The outer potentials of metal and solution are pM and pS, fc is the Faraday constant, and wf is the work function per mole of electrons.

In the equilibrium X ⇌ X⁺ + e⁻, with standard states throughout, gX, gAt and gIon are the molar Gibbs energies of X, its gaseous atoms and its gaseous ions. The real solvation energy of X⁺ is al, and muel is the electrochemical potential of electrons in the metal, per mole.

Two estimates of one potential have independent errors with standard errors q1 and q2; lsym is the weight of the first, 1 − lsym that of the second.
-/

open Real

namespace AbsoluteElectrodePotentialFromTheWork

/-- The work per charge that takes electrons from the metal to rest just outside the solution equals the work function divided by the charge, plus the outer potential of the metal minus that of the solution. -/
theorem absolute_potential_eq_work_function_add_outer_potential_difference (fc wf pM pS : ℝ) (hne : fc ≠ 0) :
    ((-fc) * pS - ((-wf) - fc * pM)) / fc = wf / fc + pM - pS := by
  field_simp
  ring

/-- If the electrons in the metal have the electrochemical potential set by the equilibrium X ⇌ X⁺ + e⁻, the molar work of taking them to rest just outside the solution is the sum of the Gibbs energies of atomisation and ionisation and the real solvation energy of X⁺. -/
theorem electron_transfer_work_eq_atomisation_add_ionisation_add_solvation (fc pS gX gAt gIon al muel : ℝ) (emuel : muel = gX - (gIon + al + fc * pS)) :
    (-fc) * pS - muel = gAt - gX + (gIon - gAt) + al := by
  subst emuel
  ring

/-- When the first estimate has the weight q2² / (q1² + q2²), the variance of the weighted mean of the two estimates is q1² q2² / (q1² + q2²). -/
theorem variance_of_weighted_estimate (q1 q2 lsym : ℝ) (hq1 : 0 < q1) (hq2 : 0 < q2)
    (elsym : lsym = q2 ^ 2 / (q1 ^ 2 + q2 ^ 2)) :
    lsym ^ 2 * q1 ^ 2 + (1 - lsym) ^ 2 * q2 ^ 2 = q1 ^ 2 * q2 ^ 2 / (q1 ^ 2 + q2 ^ 2) := by
  subst elsym
  field_simp
  ring

end AbsoluteElectrodePotentialFromTheWork
